import Mathlib

/-!
# The Rogers–Young and HMSA closures for simple fluids

A classical homogeneous fluid has pair potential v = vᵣ + vₐ (repulsive plus attractive), β = 1/(kT), radial distribution function g, direct correlation function c and indirect correlation function γ = g − 1 − c. The closures assume Φ(t) = z, where Φ(t) = ln[1 + f(t − 1)]/f with mixing parameter 0 < f ≤ 1. For Rogers–Young, t = g·exp(βv) and z = γ; for the hybrid mean spherical approximation (HMSA), t = g·exp(βvᵣ) and z = γ − βvₐ. Solving for t gives Y = 1 + [exp(fz) − 1]/f. The bridge function B, defined by g = exp(−βv + γ + B), is then ln Y − z. As f → 0, HMSA becomes the soft mean spherical approximation, whose g is gSM. There q = γ, w = βvᵣ and s = −βvₐ.
-/

open Real

namespace TheRogersYoungAndHmsaClosures

/-- For f > 0, the closure function Φ(t) = ln[1 + f(t − 1)]/f has derivative 1 at t = 1. -/
theorem closure_function_has_unit_slope_at_one (f : ℝ) (hf : 0 < f) :
    deriv (fun t ↦ log (1 + f * (t - 1)) / f) 1 = 1 := by
  have hder : HasDerivAt (fun t ↦ log (1 + f * (t - 1)) / f) _ 1 :=
    (((((hasDerivAt_id' _).sub_const 1).const_mul f).const_add 1).log (by positivity)).div_const f
  rw [hder.deriv]
  field_simp
  ring

/-- At mixing parameter f = 1 and for z > 0, Y = 1 + [exp(fz) − 1]/f equals exp(z), the hypernetted-chain form. -/
theorem closure_is_exponential_at_mixing_one (z : ℝ) (hz : 0 < z) :
    1 + (exp (1 * z) - 1) / 1 = exp z := by
  ring

/-- For fixed f > 0 and at z > 0, the derivative of the bridge function ln Y − z with respect to z is −(1 − f)(Y − 1)/Y. -/
theorem bridge_function_derivative_in_z (f z Y : ℝ) (hf : 0 < f) (hz : 0 < z) (hne : Y ≠ 0) (eY : Y = 1 + (exp (f * z) - 1) / f) :
    deriv (fun z ↦ log (1 + (exp (f * z) - 1) / f) - z) z = (-(1 - f)) * (Y - 1) / Y := by
  subst eY
  have hder : HasDerivAt (fun z ↦ log (1 + (exp (f * z) - 1) / f) - z) _ z :=
    ((((((hasDerivAt_id' _).const_mul f).exp.sub_const 1).div_const f).const_add 1).log (by positivity)).fun_sub (hasDerivAt_id' _)
  rw [hder.deriv]
  grind

/-- In the soft mean spherical approximation g = exp(−βvᵣ)(1 + γ − βvₐ), with γ, βvᵣ and −βvₐ positive, the direct correlation function c = g − 1 − γ equals −βvₐ + [1 − exp(βvᵣ)]g. -/
theorem soft_msa_direct_correlation_function (s w q gSM : ℝ) (hs : 0 < s) (hw : 0 < w) (hq : 0 < q)
    (egSM : gSM = exp (-w) * (1 + q + s)) :
    gSM - 1 - q = s + (1 - exp w) * gSM := by
  subst egSM
  simp only [Real.exp_add, Real.exp_sub, Real.exp_neg]
  field_simp
  ring

end TheRogersYoungAndHmsaClosures
